import Mathlib

/-!
# Discharge current of a series RLC circuit at its peak time

A capacitor of capacitance C, charged to the voltage Vs, discharges from t = 0 through an inductance Ls and a total resistance R in series. C, Ls and R are positive and constant, the initial current is zero, and no source acts during the discharge. The undamped angular frequency is w = 1/√(Ls·C), and the damping ratio is z = (R/2)·√(C/Ls). In the underdamped case (z < 1), th is the angle between 0 and π/2 with cos th = z. In the overdamped case (z > 1), u is the positive number with cosh u = z. The current is counted positive when it discharges the capacitor. The solutions for the current and the times of its first maximum are taken as given.
-/

open Real

namespace DischargeCurrentOfASeriesRlc

/-- At the time th/(w·sin th), the underdamped current expression Vs/(Ls·w·sin th)·exp(−w·t·cos th)·sin(w·t·sin th) has the value Vs/(Ls·w)·exp(−th·cos th/sin th). -/
theorem underdamped_current_at_peak_time (w th Vs Ls : ℝ) (hw : 0 < w) (hth : 0 < th) (hVs : 0 < Vs) (hLs : 0 < Ls)
    (hne : Ls * w * sin th ≠ 0) (hne1 : w * sin th ≠ 0) (hne2 : sin th ≠ 0) :
    Vs / (Ls * w * sin th) * exp ((-w) * (th / (w * sin th)) * cos th) * sin (w * (th / (w * sin th)) * sin th) = Vs / (Ls * w) * exp ((-th) * cos th / sin th) := by
  field_simp

/-- At the time u/(w·sinh u), the overdamped current expression Vs/(Ls·w·sinh u)·exp(−w·t·cosh u)·sinh(w·t·sinh u) has the value Vs/(Ls·w)·exp(−u·cosh u/sinh u). -/
theorem overdamped_current_at_peak_time (w u Vs Ls : ℝ) (hw : 0 < w) (hu : 0 < u) (hVs : 0 < Vs) (hLs : 0 < Ls) :
    Vs / (Ls * w * sinh u) * exp ((-w) * (u / (w * sinh u)) * cosh u) * sinh (w * (u / (w * sinh u)) * sinh u) = Vs / (Ls * w) * exp ((-u) * cosh u / sinh u) := by
  field_simp

end DischargeCurrentOfASeriesRlc
